import Mathlib

/-!
# Ellipsoidal collector mirror for anisotropic plasma emission

A point-like plasma sits at the first focus of a mirror shaped as a prolate ellipsoid of revolution, with semi-major axis Ax and eccentricity ecc. The angle th is measured at the plasma, from the axis pointing to the nearer vertex of the mirror, and r1 is the distance from the plasma to the mirror in the direction th. The second focus lies in the direction th = π, at the distance 2·Ax·ecc from the first.

On the hemisphere facing the mirror, the radiant intensity is taken as proportional to 1 + a·cos th, where a is the anisotropy. The mirror covers all directions from th = 0 to the rim angle Q, at most π/2, and m = cos Q. The collected fraction is the power that meets the mirror divided by the power emitted into this hemisphere. It equals (1 − m)·(1 + a·m/(2 + a)).
-/

open Real

namespace EllipsoidalCollectorMirrorForAnisotropicPlasma

/-- If r1 = Ax·(1 − ecc²)/(1 + ecc·cos th), the squared distance from the mirror point to the second focus, as given by the law of cosines, equals (2·Ax − r1)². -/
theorem ellipse_polar_equation_satisfies_law_of_cosines (Ax th ecc r1 : ℝ) (hAx : 0 < Ax) (hth : 0 < th) (hecc : 0 < ecc)
    (hne : 1 + ecc * cos th ≠ 0) (er1 : r1 = Ax * (1 - ecc ^ 2) / (1 + ecc * cos th)) :
    r1 ^ 2 + 4 * Ax ^ 2 * ecc ^ 2 + 4 * Ax * ecc * r1 * cos th = (2 * Ax - r1) ^ 2 := by
  subst er1
  field_simp
  ring

/-- For positive a and m, the derivative of the collected fraction with respect to the anisotropy a, at fixed m, is 2·m·(1 − m)/(2 + a)². -/
theorem deriv_collected_fraction_wrt_anisotropy (a m : ℝ) (ha : 0 < a) (hm : 0 < m) :
    deriv (fun a ↦ (1 - m) * (1 + a * m / (2 + a))) a = 2 * m * (1 - m) / (2 + a) ^ 2 := by
  have hder : HasDerivAt (fun a ↦ (1 - m) * (1 + a * m / (2 + a))) _ a :=
    ((((hasDerivAt_id' _).mul_const m).fun_div ((hasDerivAt_id' _).const_add 2) (by positivity)).const_add 1).const_mul (1 - m)
  rw [hder.deriv]
  ring

/-- For the anisotropy a = −1 and positive m, the collected fraction equals (1 − m)². -/
theorem collected_fraction_at_anisotropy_neg_one (m : ℝ) (hm : 0 < m) :
    (1 - m) * (1 + (-1) * m / (2 + (-1))) = (1 - m) ^ 2 := by
  ring

end EllipsoidalCollectorMirrorForAnisotropicPlasma
